import Mathlib

/-!
# Polarisation energy of an ion in amorphous ice and the image charge at a flat boundary

An ion of charge e sits in a spherical cavity of fixed radius a in amorphous ice, a linear, isotropic continuum of relative permittivity w. The polarised ice stabilises it by the fraction 1 − 1/w of the ceiling e²/(8πε₀a). The Clausius–Mossotti relation is assumed, with x = nα/(3ε₀) = (w − 1)/(w + 2), number density n and molecular polarisability α.

Near a flat boundary the ion is treated as a point charge at depth h in the ice. The other half-space has relative permittivity v. The coordinate y is normal to the boundary, with the boundary at y = 0, the ion at y = −h and its image, of charge e(w − v)/(w + v), at y = h. The distance s is measured along the boundary from the point nearest the ion. Potentials are in units of e/(4πε₀).
-/

open Real

namespace PolarisationEnergyOfAnIonIn

/-- The logarithmic derivative of the stabilisation energy with respect to the logarithm of the permittivity w, at fixed cavity radius, is 1/(w − 1). -/
theorem log_sensitivity_of_stabilisation_to_permittivity (w : ℝ) (hw : 0 < w) (hne : 1 - 1 / w ≠ 0) (hne1 : w - 1 ≠ 0) :
    w * deriv (fun w ↦ 1 - 1 / w) w / (1 - 1 / w) = 1 / (w - 1) := by
  have hder : HasDerivAt (fun w ↦ 1 - 1 / w) _ w :=
    ((hasDerivAt_const _ 1).fun_div (hasDerivAt_id' _) (by positivity)).const_sub 1
  rw [hder.deriv]
  field_simp
  ring

/-- With the Clausius–Mossotti value (1 − x)/(1 + 2x) for the reciprocal permittivity, the stabilisation energy is the fraction 3x/(1 + 2x) of its ceiling. -/
theorem stabilisation_fraction_from_clausius_mossotti (x : ℝ) (hx : 0 < x) :
    1 - (1 - x) / (1 + 2 * x) = 3 * x / (1 + 2 * x) := by
  field_simp
  ring

/-- At the boundary, the potential of the ion and its image in the ice equals the potential in the other medium, which is 2/(w + v) divided by the distance from the ion. -/
theorem image_potential_continuous_at_boundary (w v s h : ℝ) (hw : 0 < w) (hv : 0 < v) (hs : 0 < s) (hh : 0 < h)
    (hne : √(s ^ 2 + (0 + h) ^ 2) ≠ 0) (hne1 : √(s ^ 2 + (0 - h) ^ 2) ≠ 0) :
    (1 / √(s ^ 2 + (0 + h) ^ 2) + (w - v) / (w + v) / √(s ^ 2 + (0 - h) ^ 2)) / w = 2 / (w + v) / √(s ^ 2 + (0 + h) ^ 2) := by
  field_simp
  ring

/-- For the same two potentials, permittivity times the derivative along the normal has the same value on both sides of the boundary. The normal component of the electric displacement is therefore continuous there. -/
theorem normal_displacement_continuous_at_boundary (w v s h : ℝ) (hw : 0 < w) (hv : 0 < v) (hs : 0 < s) (hh : 0 < h)
    (hne : √(s ^ 2 + (0 + h) ^ 2) ≠ 0) (hne1 : √(s ^ 2 + (0 - h) ^ 2) ≠ 0) :
    w * deriv (fun y ↦ (1 / √(s ^ 2 + (y + h) ^ 2) + (w - v) / (w + v) / √(s ^ 2 + (y - h) ^ 2)) / w) 0 = v * deriv (fun y ↦ 2 / (w + v) / √(s ^ 2 + (y + h) ^ 2)) 0 := by
  have hder1 : HasDerivAt (fun y ↦ (1 / √(s ^ 2 + (y + h) ^ 2) + (w - v) / (w + v) / √(s ^ 2 + (y - h) ^ 2)) / w) _ 0 :=
    (((hasDerivAt_const _ 1).fun_div (((((hasDerivAt_id' _).add_const h).fun_pow 2).const_add (s ^ 2)).sqrt (by positivity)) (by positivity)).fun_add ((hasDerivAt_const _ ((w - v) / (w + v))).fun_div (((((hasDerivAt_id' _).sub_const h).fun_pow 2).const_add (s ^ 2)).sqrt (by positivity)) (by positivity))).div_const w
  have hder2 : HasDerivAt (fun y ↦ 2 / (w + v) / √(s ^ 2 + (y + h) ^ 2)) _ 0 :=
    (hasDerivAt_const _ (2 / (w + v))).fun_div (((((hasDerivAt_id' _).add_const h).fun_pow 2).const_add (s ^ 2)).sqrt (by positivity)) (by positivity)
  rw [hder1.deriv, hder2.deriv]
  field_simp
  ring

end PolarisationEnergyOfAnIonIn
